import Mathlib

/-!
# Electrons launched from a band step into a nonparabolic valley

An electron crosses an abrupt plane heterojunction from an emitter into a layer with a lower conduction-band edge. The emitter band is isotropic and parabolic. In the layer entered, the band is isotropic and momentum p and kinetic energy W, measured from the band edge, obey p²/(2m) = W(1 + aW), with band-edge mass m and nonparabolicity a. The speed is dW/dp. Energy and the momentum parallel to the interface are conserved.

D is the height of the band step, and x and y are the electron's kinetic energies in the emitter from its motion normal and parallel to the interface, so that W = D + x + y after the step. rs is the emitter mass divided by m.
-/

open Real

namespace ElectronsLaunchedFromABandStep

/-- The squared speed of an electron with kinetic energy W in the nonparabolic band, 2W(1 + aW)/(m(1 + 2aW)²), equals 1/(2am) times the factor 1 − 1/(1 + 2aW)². -/
theorem speed_sq_eq_one_sub_inv_sq_div (a m W : ℝ) (ha : 0 < a) (hm : 0 < m) (hW : 0 < W) :
    2 * W * (1 + a * W) / (m * (1 + 2 * a * W) ^ 2) = (1 - 1 / (1 + 2 * a * W) ^ 2) / (2 * a * m) := by
  field_simp
  ring

/-- The squared normal momentum after the step, divided by 2m, has the derivative 1 + 2a(D + x + y) − rs with respect to the transverse kinetic energy y in the emitter, at fixed x. -/
theorem deriv_normal_momentum_sq_wrt_transverse_energy (a x y D rs : ℝ) (ha : 0 < a) (hx : 0 < x) (hy : 0 < y) (hD : 0 < D) (hrs : 0 < rs) :
    deriv (fun y ↦ (D + x + y) * (1 + a * (D + x + y)) - rs * y) y = 1 + 2 * a * (D + x + y) - rs := by
  have hder : HasDerivAt (fun y ↦ (D + x + y) * (1 + a * (D + x + y)) - rs * y) _ y :=
    (((hasDerivAt_id' _).const_add (D + x)).fun_mul ((((hasDerivAt_id' _).const_add (D + x)).const_mul a).const_add 1)).fun_sub ((hasDerivAt_id' _).const_mul rs)
  rw [hder.deriv]
  ring

end ElectronsLaunchedFromABandStep
